import Mathlib

/-!
# Onset of bistability in a clamped silicon beam

A clamped silicon beam obeys x″ + (ω₀/Q)x′ + ω₀²x + αx³ = f cos ωt, treated by first-order averaging; w0 = ω₀, Qs = Q, als = |α|. With γ = ω₀/(2Q), κ = 3α/(8ω₀), F = f/(2ω₀) and amplitude a, set p = |κ|F²/γ³ (scaled drive), Δ = sgn(α)(ω−ω₀)/γ (scaled detuning) and z = Δ−|κ|a²/γ. Steady states satisfy Δ = z+p/(1+z²) and peak at a = F/γ; pf and Df are p and Δ at a fold. Bistability begins at p_c = 8/(3√3), z_c = 1/√3; y = p/p_c−1. In ring-down the amplitude falls from xa to xb in time ts. At drive voltage V the peak has amplitude gg·V and frequency ω₀/(2π)+Bs·V², so α = 16π·w0·Bs/(3·gg²). Modelled as an Euler–Bernoulli beam, it has thickness h = ω₀√(β/α), with β a numerical constant.
-/

open Real

namespace OnsetOfBistabilityInAClamped

/-- For z > 0, inserting the fold drive pf = (1 + z²)²/(2z) into the response curve Δ = z + p/(1 + z²) gives the fold detuning Df = (1 + 3z²)/(2z). -/
theorem fold_detuning_from_fold_drive (z Df pf : ℝ) (hz : 0 < z) (eDf : Df = (1 + 3 * z ^ 2) / (2 * z))
    (epf : pf = (1 + z ^ 2) ^ 2 / (2 * z)) :
    z + pf / (1 + z ^ 2) = Df := by
  subst epf eDf
  field_simp
  ring

/-- At the critical drive f_c² = 32ω₀⁶/(9√3 Q³|α|), the squared peak amplitude f_c²/(2ω₀γ)² equals 4/3 times the squared critical amplitude a_c² = 8ω₀²/(3√3 Q|α|). -/
theorem peak_amplitude_sq_at_critical_drive (w0 Qs als : ℝ) (hw0 : 0 < w0) (hQs : 0 < Qs) (hals : 0 < als) :
    32 * w0 ^ 6 / (9 * √3 * Qs ^ 3 * als) / (4 * w0 ^ 2) / (w0 / (2 * Qs)) ^ 2 = 4 / 3 * 8 * w0 ^ 2 / (3 * √3 * Qs * als) := by
  field_simp
  ring

/-- For the ring-down rate γ = ln(xa/xb)/ts, the squares of the partial derivatives with respect to the two amplitudes add up to (1/xa² + 1/xb²)/ts². -/
theorem decay_rate_sum_sq_amplitude_sensitivities (xa xb ts : ℝ) (hxa : 0 < xa) (hxb : 0 < xb) (hts : 0 < ts) :
    (deriv (fun xa ↦ log (xa / xb) / ts) xa) ^ 2 + (deriv (fun xb ↦ log (xa / xb) / ts) xb) ^ 2 = (1 / xa ^ 2 + 1 / xb ^ 2) / ts ^ 2 := by
  have hder1 : HasDerivAt (fun xa ↦ log (xa / xb) / ts) _ xa :=
    (((hasDerivAt_id' _).div_const xb).log (by positivity)).div_const ts
  have hder2 : HasDerivAt (fun xb ↦ log (xa / xb) / ts) _ xb :=
    (((hasDerivAt_const _ xa).fun_div (hasDerivAt_id' _) (by positivity)).log (by positivity)).div_const ts
  rw [hder1.deriv, hder2.deriv]
  field_simp
  ring

/-- For a relative excess drive y > 0, the offset z − z_c = (2/3)√y makes 2√3 (z − z_c)², the quadratic approximation to pf − p_c, equal to the excess drive p_c·y. -/
theorem fold_offset_solves_quadratic_approximation (y : ℝ) (hy : 0 < y) :
    2 * √3 * (2 / 3 * √y) ^ 2 = 8 / (3 * √3) * y := by
  grind

/-- With α = 16π·w0·Bs/(3·gg²), the quantity ½ ln(ω₀²/α), which is ln h up to a constant, has derivative −1/2 with respect to ln Bs at fixed w0 and gg. -/
theorem thickness_log_sensitivity_to_frequency_slope (w0 Bs gg : ℝ) (hw0 : 0 < w0) (hBs : 0 < Bs) (hgg : 0 < gg) :
    Bs * deriv (fun Bs ↦ log (w0 ^ 2 / (16 * π * w0 * Bs / (3 * gg ^ 2))) / 2) Bs = (-1) / 2 := by
  have hder : HasDerivAt (fun Bs ↦ log (w0 ^ 2 / (16 * π * w0 * Bs / (3 * gg ^ 2))) / 2) _ Bs :=
    (((hasDerivAt_const _ (w0 ^ 2)).fun_div (((hasDerivAt_id' _).const_mul (16 * π * w0)).div_const (3 * gg ^ 2)) (by positivity)).log (by positivity)).div_const 2
  rw [hder.deriv]
  field_simp
  ring

/-- With α = 16π·w0·Bs/(3·gg²), the quantity ½ ln(ω₀²/α), which is ln h up to a constant, has derivative 1 with respect to ln gg at fixed w0 and Bs. -/
theorem thickness_log_sensitivity_to_amplitude_slope (w0 Bs gg : ℝ) (hw0 : 0 < w0) (hBs : 0 < Bs) (hgg : 0 < gg) :
    gg * deriv (fun gg ↦ log (w0 ^ 2 / (16 * π * w0 * Bs / (3 * gg ^ 2))) / 2) gg = 1 := by
  have hder : HasDerivAt (fun gg ↦ log (w0 ^ 2 / (16 * π * w0 * Bs / (3 * gg ^ 2))) / 2) _ gg :=
    (((hasDerivAt_const _ (w0 ^ 2)).fun_div ((hasDerivAt_const _ (16 * π * w0 * Bs)).fun_div (((hasDerivAt_id' _).fun_pow 2).const_mul 3) (by positivity)) (by positivity)).log (by positivity)).div_const 2
  rw [hder.deriv]
  field_simp
  ring

end OnsetOfBistabilityInAClamped
